import Mathlib

/-!
# Phase diffusion and amplitude relaxation in a noisy van der Pol oscillator

White noise makes the time shift of an oscillator of frequency fa diffuse with variance ca·t. On the orbit this gives a Lorentzian line with D = (2π·fa)²·ca/2; dfa is the offset from the carrier in hertz.

The van der Pol circuit connects in parallel an inductance, a capacitance Ca, a conductance Ga with Nyquist noise (ka = k_B·T), and a noiseless element drawing the current −g₁V + g3a·V³ at voltage V. The excess gain is ma = g₁/Ga − 1, and Γ = ma·Ga/Ca is also written gg. Cycle averaging, assuming Γ, D ≪ 2π·fa, gives the squared orbit amplitude A² = 4·ma·Ga/(3·g3a) and D = ka·Ga/(2·Ca²·A²); these formulas are taken as given. The state coordinates are xa = V/A and ya, the inductor current scaled so that the orbit is the unit circle; rr is the radius in this plane.
-/

open Real

namespace PhaseDiffusionAndAmplitudeRelaxationIn

/-- With D = (2π·fa)²·ca/2 and Ω = 2π·dfa, the Lorentzian 2D/(D² + Ω²) equals fa²·ca/(π²·fa⁴·ca² + dfa²), for positive fa, ca and dfa. -/
theorem lorentzian_in_terms_of_frequency_offset (fa ca dfa : ℝ) (hfa : 0 < fa) (hca : 0 < ca) (hdfa : 0 < dfa) :
    2 * ((2 * π * fa) ^ 2 * ca / 2) / (((2 * π * fa) ^ 2 * ca / 2) ^ 2 + (2 * π * dfa) ^ 2) = fa ^ 2 * ca / (π ^ 2 * fa ^ 4 * ca ^ 2 + dfa ^ 2) := by
  field_simp

/-- For positive xa and ya, the squared gradient of the phase angle arctan(ya/xa) equals 1/(xa² + ya²), the inverse square of the radius. -/
theorem phase_gradient_squared_eq_inverse_radius_squared (xa ya : ℝ) (hxa : 0 < xa) (hya : 0 < ya) :
    (deriv (fun xa ↦ arctan (ya / xa)) xa) ^ 2 + (deriv (fun ya ↦ arctan (ya / xa)) ya) ^ 2 = 1 / (xa ^ 2 + ya ^ 2) := by
  have hder1 : HasDerivAt (fun xa ↦ arctan (ya / xa)) _ xa :=
    ((hasDerivAt_const _ ya).fun_div (hasDerivAt_id' _) (by positivity)).arctan
  have hder2 : HasDerivAt (fun ya ↦ arctan (ya / xa)) _ ya :=
    ((hasDerivAt_id' _).div_const xa).arctan
  rw [hder1.deriv, hder2.deriv]
  field_simp
  ring

/-- The noise-free radial drift gg·rr·(1 − rr²)/2 has the derivative −gg with respect to rr on the orbit rr = 1. -/
theorem radial_drift_slope_on_orbit_eq_neg_gamma (gg : ℝ) (hgg : 0 < gg) :
    deriv (fun rr ↦ gg * rr * (1 - rr ^ 2) / 2) 1 = -gg := by
  have hder : HasDerivAt (fun rr ↦ gg * rr * (1 - rr ^ 2) / 2) _ 1 :=
    (((hasDerivAt_id' _).const_mul gg).fun_mul (((hasDerivAt_id' _).fun_pow 2).const_sub 1)).div_const 2
  rw [hder.deriv]
  ring

/-- With D = ka·Ga/(2·Ca²·A²), A² = 4·ma·Ga/(3·g3a) and Γ = ma·Ga/Ca, the ratio D/Γ of the phase diffusion constant to the amplitude relaxation rate equals 3·g3a·ka/(8·Ca·Ga·ma²). -/
theorem diffusion_to_relaxation_ratio_in_terms_of_excess_gain (ka Ga Ca g3a ma : ℝ) (hka : 0 < ka) (hGa : 0 < Ga) (hCa : 0 < Ca) (hg3a : 0 < g3a)
    (hma : 0 < ma) :
    ka * Ga / (2 * Ca ^ 2 * (4 * ma * Ga / (3 * g3a))) / (ma * Ga / Ca) = 3 * g3a * ka / (8 * Ca * Ga * ma ^ 2) := by
  field_simp
  ring

end PhaseDiffusionAndAmplitudeRelaxationIn
